import Mathlib

/-!
# Polynomials in the retarded dispersion energy of an atom and a linear molecule

A ground-state atom A and a ground-state linear molecule B, without permanent dipoles, lie in vacuum at distance R along the unit vector n. Overlap is neglected, and electric-dipole coupling is treated to fourth order in Gaussian units. The dispersion energy is U = −(ħ/2π)∫₀^∞ Tr[α_A D α_B D] du, with polarizabilities α_A, α_B at imaginary frequency iu.

With x = uR/c, the field correlation tensor is D = −e⁻ˣ(p·1 − q·nn)/R³, where p = 1 + x + x² and q = 3 + 3x + x². Expanding the trace produces p², pq and q².

The anisotropic part of U is −(ħ/πR⁶) P₂(cos θ) ∫₀^∞ α_A (α∥ − α⊥) f2 du, with weight f2 = e⁻²ˣ(q² − 2pq)/3. Here θ is the angle between n and the molecular axis, P₂ the second Legendre polynomial, and α∥, α⊥ the molecule's polarizabilities along and across its axis.
-/

open Real

namespace PolynomialsInTheRetardedDispersionEnergy

/-- The square of the field-tensor polynomial p = 1 + x + x² is 1 + 2x + 3x² + 2x³ + x⁴. -/
theorem p_squared_expansion (x p : ℝ) (hx : 0 < x) (ep : p = 1 + x + x ^ 2) :
    p ^ 2 = 1 + 2 * x + 3 * x ^ 2 + 2 * x ^ 3 + x ^ 4 := by
  subst ep
  ring

/-- The product of the field-tensor polynomials p = 1 + x + x² and q = 3 + 3x + x² is 3 + 6x + 7x² + 4x³ + x⁴. -/
theorem p_times_q_expansion (x p q : ℝ) (hx : 0 < x) (ep : p = 1 + x + x ^ 2) (eq : q = 3 + 3 * x + x ^ 2) :
    p * q = 3 + 6 * x + 7 * x ^ 2 + 4 * x ^ 3 + x ^ 4 := by
  subst eq ep
  ring

/-- The square of the field-tensor polynomial q = 3 + 3x + x² is 9 + 18x + 15x² + 6x³ + x⁴. -/
theorem q_squared_expansion (x q : ℝ) (hx : 0 < x) (eq : q = 3 + 3 * x + x ^ 2) :
    q ^ 2 = 9 + 18 * x + 15 * x ^ 2 + 6 * x ^ 3 + x ^ 4 := by
  subst eq
  ring

/-- The anisotropic weight f2 = e⁻²ˣ(1 + 2x + x²/3 − 2x³/3 − x⁴/3) equals e⁻²ˣ/3 times the difference of squares 4(1 + x)² − p². -/
theorem anisotropic_weight_as_difference_of_squares (x f2 p : ℝ) (hx : 0 < x)
    (ef2 : f2 = exp ((-2) * x) * (1 + 2 * x + x ^ 2 / 3 - 2 * x ^ 3 / 3 - x ^ 4 / 3))
    (ep : p = 1 + x + x ^ 2) :
    f2 = exp ((-2) * x) * (4 * (1 + x) ^ 2 - p ^ 2) / 3 := by
  subst ep ef2
  ring

end PolynomialsInTheRetardedDispersionEnergy
